import Mathlib

/-!
# Melting odds of a periodic solid–liquid coexistence cell

A periodic cell of Ns atoms starts half crystal, half liquid and evolves at fixed pressure and temperature Ts until it is wholly liquid or wholly solid. The number of liquid atoms is assumed to be a Markov process obeying detailed balance, with constant kinetic coefficients and a free energy linear in that number. Here ks is Boltzmann's constant, T0 the melting temperature, and hs the enthalpy of melting per atom, taken as constant. The chemical potential per atom of the liquid minus that of the solid is then Δμ = hs − Ts·hs/T0, and b = Δμ/(ks·Ts). Two consequences of the model are taken as given: the logarithm of the odds of ending liquid rather than solid is −Ns·Δμ/(2·ks·Ts), and in single-atom jumps the odds of a melting jump against a freezing jump are exp(−b).
-/

open Real

namespace MeltingOddsOfAPeriodicSolid

/-- For positive Ts, T0, hs, ks and Ns, the log-odds of melting −Ns·Δμ/(2·ks·Ts), with Δμ = hs − Ts·hs/T0, equals (T0/w)(1 − T0/Ts), where w = 2·ks·T0²/(Ns·hs) is a temperature scale. -/
theorem melting_log_odds_in_terms_of_temperature_scale (Ts T0 hs ks Ns : ℝ) (hTs : 0 < Ts) (hT0 : 0 < T0) (hhs : 0 < hs) (hks : 0 < ks)
    (hNs : 0 < Ns) :
    (-Ns) * (hs - Ts * hs / T0) / (2 * ks * Ts) = T0 / (2 * ks * T0 ^ 2 / (Ns * hs)) * (1 - T0 / Ts) := by
  field_simp
  ring

/-- For b > 0, the expressions exp(b)/(1 + exp(b)) for the probability of a freezing jump and exp(−b)/(1 + exp(−b)) for that of a melting jump add up to 1. -/
theorem freezing_and_melting_jump_probabilities_sum_to_one (b : ℝ) (hb : 0 < b) :
    exp b / (1 + exp b) + exp (-b) / (1 + exp (-b)) = 1 := by
  simp only [Real.exp_add, Real.exp_sub, Real.exp_neg]
  field_simp
  ring

end MeltingOddsOfAPeriodicSolid
